import Mathlib

/-!
# Boundary values of the exciton arrival probability in a CuPc film on C60

Light creates excitons in a copper phthalocyanine (CuPc) film with C60 on one face. They diffuse with a constant diffusion coefficient D and decay with a constant lifetime τ. The C60 face removes every exciton that arrives there, and the opposite face reflects them. In the theorems, d > 0 is the film thickness, L > 0 is the exciton diffusion length √(Dτ), and z is the distance from the C60 face, so the reflecting face is at z = d. The expression cosh((d − z)/L)/cosh(d/L) is the probability that an exciton born at z reaches the C60 before it decays. The theorems check this expression against the boundary conditions at the two faces.
-/

open Real

namespace BoundaryValuesOfTheExcitonArrival

/-- At the C60 face, z = 0, the expression for the arrival probability equals 1. -/
theorem arrival_probability_eq_one_at_quenching_face (d L : ℝ) (hd : 0 < d) (hL : 0 < L) :
    cosh ((d - 0) / L) / cosh (d / L) = 1 := by
  field_simp
  ring

/-- At the reflecting face, z = d, the derivative of the arrival probability with respect to z is zero. -/
theorem arrival_probability_slope_eq_zero_at_reflecting_face (d L : ℝ) (hd : 0 < d) (hL : 0 < L) :
    deriv (fun z ↦ cosh ((d - z) / L) / cosh (d / L)) d = 0 := by
  have hder : HasDerivAt (fun z ↦ cosh ((d - z) / L) / cosh (d / L)) _ d :=
    (((hasDerivAt_id' _).const_sub d).div_const L).cosh.div_const (cosh (d / L))
  rw [hder.deriv]
  norm_num

end BoundaryValuesOfTheExcitonArrival
